import Mathlib

/-!
# Self-heating of sulfuric acid on mixing with water

Sulfuric acid and water, at equal inlet temperatures, mix completely in adiabatic steady flow without evaporating. Per mole of H₂SO₄, adding r (or x) moles of water is assumed to release the heat Q(r) = A·r/(r+B); A is the heat released on unlimited dilution, B the ratio releasing half of it. The molar heat capacities ca (acid) and cw (water) are constant and additive, so the temperature rise is ΔT(r) = Q(r)/(ca+cw·r), largest at r* = √(B·ca/cw). With u = √ca and v = √(B·cw), κ = u·v/(u+v)² measures the sharpness of this peak.

An acid feed may already hold r0 moles of water per mole of H₂SO₄ and receive s more. Its H₂SO₄ mass fraction is w and its density d1; d2 is the added water's density. Ma and Mw are the molar masses of H₂SO₄ and water.
-/

open Real

namespace SelfHeatingOfSulfuricAcidOn

/-- The derivative of the released heat Q with respect to the mixing ratio r is A·B/(r+B)². -/
theorem deriv_heat_released (r A B : ℝ) (hr : 0 < r) (hA : 0 < A) (hB : 0 < B) :
    deriv (fun r ↦ A * r / (r + B)) r = A * B / (r + B) ^ 2 := by
  have hder : HasDerivAt (fun r ↦ A * r / (r + B)) _ r :=
    ((hasDerivAt_id' _).const_mul A).fun_div ((hasDerivAt_id' _).add_const B) (by positivity)
  rw [hder.deriv]
  ring

/-- The derivative of the temperature rise ΔT with respect to the mixing ratio r is A·(B·ca − cw·r²)/((r+B)²·(ca+cw·r)²). -/
theorem deriv_temperature_rise (r A B ca cw : ℝ) (hr : 0 < r) (hA : 0 < A) (hB : 0 < B) (hca : 0 < ca) (hcw : 0 < cw) :
    deriv (fun r ↦ A * r / ((r + B) * (ca + cw * r))) r = A * (B * ca - cw * r ^ 2) / ((r + B) ^ 2 * (ca + cw * r) ^ 2) := by
  have hder : HasDerivAt (fun r ↦ A * r / ((r + B) * (ca + cw * r))) _ r :=
    ((hasDerivAt_id' _).const_mul A).fun_div (((hasDerivAt_id' _).add_const B).fun_mul (((hasDerivAt_id' _).const_mul cw).const_add ca)) (by positivity)
  rw [hder.deriv]
  ring

/-- The mixing ratios x and B·ca/(cw·x), each in moles of water per mole of acid, give the same temperature rise. -/
theorem temperature_rise_eq_at_paired_ratios (A B ca cw x : ℝ) (hA : 0 < A) (hB : 0 < B) (hca : 0 < ca) (hcw : 0 < cw) (hx : 0 < x) :
    A * (B * ca / (cw * x)) / ((B * ca / (cw * x) + B) * (ca + cw * (B * ca / (cw * x)))) = A * x / ((x + B) * (ca + cw * x)) := by
  field_simp

/-- For the peak sharpness κ = u·v/(u+v)², the difference 1 − 4κ equals (u−v)²/(u+v)². -/
theorem one_sub_four_kappa_eq_ratio_of_squares (u v : ℝ) (hu : 0 < u) (hv : 0 < v) :
    1 - 4 * u * v / (u + v) ^ 2 = (u - v) ^ 2 / (u + v) ^ 2 := by
  field_simp
  ring

/-- The heat Q(r0+s) − Q(r0), released on adding s moles of water to a feed that already holds r0 moles, has the form of Q(s) with A replaced by A·B/(B+r0) and B replaced by B+r0. -/
theorem heat_released_by_water_containing_feed (s A B r0 : ℝ) (hs : 0 < s) (hA : 0 < A) (hB : 0 < B) (hr0 : 0 < r0) :
    A * (r0 + s) / (r0 + s + B) - A * r0 / (r0 + B) = A * B / (B + r0) * s / (s + B + r0) := by
  field_simp
  ring

/-- The volume of s moles of added water, divided by the volume of acid feed holding one mole of H₂SO₄ and (1−w)·Ma/(w·Mw) moles of water, equals s·Mw·w·d1/(Ma·d2). -/
theorem water_to_acid_feed_volume_ratio (s w Ma Mw d1 d2 : ℝ) (hs : 0 < s) (hw : 0 < w) (hMa : 0 < Ma) (hMw : 0 < Mw)
    (hd1 : 0 < d1) (hd2 : 0 < d2) (hne : (Ma + (1 - w) * Ma / (w * Mw) * Mw) / d1 ≠ 0) :
    s * Mw / d2 / ((Ma + (1 - w) * Ma / (w * Mw) * Mw) / d1) = s * Mw * w * d1 / (Ma * d2) := by
  field_simp
  ring

end SelfHeatingOfSulfuricAcidOn
